import Mathlib

/-!
# Two-loop electron self-energy in massless QED: collinear momentum identities and crossovers between graphs

In massless QED with n fermion species, the two-loop electron self-energy consists of rainbow (R), crossed (C) and polarisation (P) graphs. In C, with external Euclidean momentum p and photon momenta k and l, the electron lines carry r=p−k, t=p−l and s=p−k−l. The first two theorems take collinear momenta in units of Q=|p|, so p=1 and k, l are positive real numbers.

Let F be the coefficient of γ·p in the inverse electron propagator. In Feynman gauge, with modified minimal subtraction at scale μ, the graphs change the renormalised F between μ and Q by (α/4π)² times

Δ_R = −L²/2+3L/2, Δ_C = L²−L, Δ_P = 2nL,

where L=ln(Q²/μ²) and α is the fine-structure constant. These expressions are taken as given. The last two theorems evaluate them at particular L, treating n as a positive real number.
-/

open Real

namespace TwoLoopElectronSelfEnergyIn

/-- For collinear momenta with p = 1, the product of the electron momenta r = 1 − k and t = 1 − l in the crossed graph satisfies 2rt = 1 + s² − k² − l², where s = 1 − k − l. -/
theorem collinear_r_dot_t_in_squared_momenta (k l : ℝ) (hk : 0 < k) (hl : 0 < l) :
    2 * (1 - k) * (1 - l) = 1 + (1 - k - l) ^ 2 - k ^ 2 - l ^ 2 := by
  ring

/-- For collinear momenta with p = 1, the product of the external momentum and the middle electron momentum s = 1 − k − l in the crossed graph satisfies 2ps = r² + t² − k² − l². -/
theorem collinear_p_dot_s_in_squared_momenta (k l : ℝ) (hk : 0 < k) (hl : 0 < l) :
    2 * (1 - k - l) = (1 - k) ^ 2 + (1 - l) ^ 2 - k ^ 2 - l ^ 2 := by
  ring

/-- At L = 1 + 2n, the crossed-graph term Δ_C = L² − L equals the polarisation-graph term Δ_P = 2nL. -/
theorem crossed_equals_polarisation_at_log_one_plus_two_n (n : ℝ) (hn : 0 < n) :
    (1 + 2 * n) ^ 2 - (1 + 2 * n) = 2 * n * (1 + 2 * n) := by
  ring

/-- At L = 3 + 4n, the negative of the rainbow-graph term Δ_R = −L²/2 + 3L/2 equals the polarisation-graph term Δ_P = 2nL. -/
theorem negative_rainbow_equals_polarisation_at_log_three_plus_four_n (n : ℝ) (hn : 0 < n) :
    -((-(3 + 4 * n) ^ 2) / 2 + 3 * (3 + 4 * n) / 2) = 2 * n * (3 + 4 * n) := by
  ring

end TwoLoopElectronSelfEnergyIn
